import Mathlib

/-!
# Temperature rise and permitted burst length of a thermal node in sprint-and-rest operation

A thermal node with constant heat capacity C is joined by a constant thermal resistance R to a reservoir at fixed temperature. Its temperature rise θ above the reservoir obeys C dθ/dt = p − θ/R, where p is the dissipated power and t is time. The time constant is tau0 = RC. For an interval of constant power, x0 is the rise at t = 0 and A0 = pR is the steady rise.

In sprint-and-rest operation, p = P during a burst of length t₁ at the start of every period t₂, and p = 0 otherwise. Here v = t₁/tau0 and u = t₂/tau0. In units of PR, the settled periodic rise has peak (1 − exp(−v))/(1 − exp(−u)) and trough (exp(v) − 1)/(exp(u) − 1). For a limit θmax on the rise, r0 = θmax/(PR); when r0 < 1, the permitted burst length is −tau0·ln(1 − r0 + r0·exp(−u)).
-/

open Real

namespace TemperatureRiseAndPermittedBurstLength

/-- The rise θ(t) = A0 + (x0 − A0)·exp(−t/tau0) satisfies the constant-power heat balance tau0·dθ/dt = A0 − θ, for positive t, tau0, x0 and A0. -/
theorem exponential_relaxation_satisfies_heat_balance (t tau0 x0 A0 : ℝ) (ht : 0 < t) (htau0 : 0 < tau0) (hx0 : 0 < x0) (hA0 : 0 < A0) :
    tau0 * deriv (fun t ↦ A0 + (x0 - A0) * exp ((-t) / tau0)) t = A0 - (A0 + (x0 - A0) * exp ((-t) / tau0)) := by
  have hder : HasDerivAt (fun t ↦ A0 + (x0 - A0) * exp ((-t) / tau0)) _ t :=
    (((hasDerivAt_id' _).fun_neg.div_const tau0).exp.const_mul (x0 - A0)).const_add A0
  rw [hder.deriv]
  field_simp
  ring

/-- In units of PR, a rise that starts at the trough value and relaxes toward 1 with the burst's decay factor exp(−v) ends at the peak value. -/
theorem burst_takes_trough_to_peak (u v : ℝ) (hu : 0 < u) (hv : 0 < v) (hne : exp u - 1 ≠ 0) (hne1 : 1 - exp (-u) ≠ 0) :
    1 + ((exp v - 1) / (exp u - 1) - 1) * exp (-v) = (1 - exp (-v)) / (1 - exp (-u)) := by
  simp only [Real.exp_add, Real.exp_sub, Real.exp_neg]
  field_simp
  ring

/-- The peak value multiplied by the decay factor of the rest, exp(−(u − v)), equals the trough value. -/
theorem rest_takes_peak_to_trough (u v : ℝ) (hu : 0 < u) (hv : 0 < v) (hne : 1 - exp (-u) ≠ 0) (hne1 : exp u - 1 ≠ 0) :
    (1 - exp (-v)) / (1 - exp (-u)) * exp (-(u - v)) = (exp v - 1) / (exp u - 1) := by
  simp only [Real.exp_add, Real.exp_sub, Real.exp_neg]
  field_simp

/-- The expression −ln(1 − r0 + r0·exp(−u)) for the permitted burst length in units of tau0 has the derivative r0·exp(−u)/(1 − r0 + r0·exp(−u)) with respect to the scaled period u, for positive u and r0 and a nonzero denominator. -/
theorem derivative_of_permitted_burst_length_wrt_period (u r0 : ℝ) (hu : 0 < u) (hr0 : 0 < r0) (hne : 1 - r0 + r0 * exp (-u) ≠ 0) :
    deriv (fun u ↦ -log (1 - r0 + r0 * exp (-u))) u = r0 * exp (-u) / (1 - r0 + r0 * exp (-u)) := by
  have hder : HasDerivAt (fun u ↦ -log (1 - r0 + r0 * exp (-u))) _ u :=
    ((((hasDerivAt_id' _).fun_neg.exp.const_mul r0).const_add (1 - r0)).log hne).fun_neg
  rw [hder.deriv]
  ring

end TemperatureRiseAndPermittedBurstLength
